import Mathlib

/-!
# Kurtosis of a mixture of hot and cold Maxwellian electrons

Hot and cold electrons mix in one isotropic parabolic band. Each population is a nondegenerate Maxwellian with zero drift, at absolute temperature TH (hot) or TC (cold), and w is the number fraction of hot electrons. The weighted means of the temperature and of its square are m1 = w·TH + (1 − w)·TC and m2 = w·TH² + (1 − w)·TC². With ε the kinetic energy and k_B Boltzmann's constant, the averages per electron are ⟨ε⟩ = (3/2)·k_B·m1 and ⟨ε²⟩ = (15/4)·k_B²·m2. The kurtosis of the mixture is bmix = (3/5)·⟨ε²⟩/⟨ε⟩² = m2/m1², and it equals 1 for a single Maxwellian. A single-temperature closure takes ⟨ε²⟩ from a Maxwellian with the same mean energy, so it misses the share 1 − 1/bmix of the true ⟨ε²⟩. The theorems are algebraic steps that take these moment formulas as given.
-/

open Real

namespace KurtosisOfAMixtureOfHot

/-- The weighted mean square temperature m2 of the mixture equals (TH + TC)·m1 − TH·TC, where m1 is the weighted mean temperature. -/
theorem mean_square_temperature_from_mean_temperature (TH TC w m1 m2 : ℝ) (hTH : 0 < TH) (hTC : 0 < TC) (hw : 0 < w)
    (em1 : m1 = w * TH + (1 - w) * TC) (em2 : m2 = w * TH ^ 2 + (1 - w) * TC ^ 2) :
    m2 = (TH + TC) * m1 - TH * TC := by
  subst em2 em1
  ring

/-- For positive temperatures, a positive hot fraction and nonzero m1, the kurtosis bmix equals (TH + TC)²/(4·TH·TC) minus TH·TC times the square of 1/m1 − (TH + TC)/(2·TH·TC). -/
theorem mixture_kurtosis_completed_square (TH TC w m1 m2 bmix : ℝ) (hTH : 0 < TH) (hTC : 0 < TC) (hw : 0 < w) (hne : m1 ^ 2 ≠ 0)
    (hne1 : m1 ≠ 0) (em1 : m1 = w * TH + (1 - w) * TC)
    (em2 : m2 = w * TH ^ 2 + (1 - w) * TC ^ 2) (ebmix : bmix = m2 / m1 ^ 2) :
    bmix = (TH + TC) ^ 2 / (4 * TH * TC) - TH * TC * (1 / m1 - (TH + TC) / (2 * TH * TC)) ^ 2 := by
  subst ebmix em2 em1
  field_simp
  ring

/-- For positive temperatures, 1 − 4·TH·TC/(TH + TC)², the share of ⟨ε²⟩ that the closure misses at kurtosis (TH + TC)²/(4·TH·TC), equals ((TH − TC)/(TH + TC))². -/
theorem missed_share_eq_squared_temperature_contrast (TH TC : ℝ) (hTH : 0 < TH) (hTC : 0 < TC) :
    1 - 4 * TH * TC / (TH + TC) ^ 2 = ((TH - TC) / (TH + TC)) ^ 2 := by
  field_simp
  ring

end KurtosisOfAMixtureOfHot
